import Mathlib

/-!
# Barrier for concerted electron capture and bond cleavage with fragment attraction

A diaryliodonium cation captures an electron and breaks a C–I bond in one step: Ar₂I⁺ + e⁻ → ArI + Ar•. The reactant bond follows a Morse curve of depth dd, with coordinate yy = 1−exp(−βx) (x: bond elongation, β: range parameter). The surroundings respond linearly with reorganisation energy ll; gg is the reaction free energy to separated products. The product state keeps the repulsive Morse term and gains an attraction with well depth Dₚ = dd·sg², so sg = √(Dₚ/dd).

The barrier is the lowest crossing of the reactant and product surfaces; its expressions are taken as given. Without attraction it is ((dd+ll)/4)·(1+gg/(dd+ll))², and asym = (1+gg/(dd+ll))/2 is the value of yy at that crossing. With attraction, the barrier gsym has the same form, with dd+ll replaced by lsym = dd·(1−sg)²+ll and gg by gg−Dₚ.
-/

open Real

namespace BarrierForConcertedElectronCaptureAnd

/-- The repulsive and attractive terms of the product surface, dd·(1−yy)² − 2·sg·dd·(1−yy), equal a parabola in yy centred at 1−sg and lowered by the well depth dd·sg². -/
theorem product_bond_energy_completed_square (dd sg yy : ℝ) (hdd : 0 < dd) (hsg : 0 < sg) (hyy : 0 < yy) :
    dd * (1 - yy) ^ 2 - 2 * sg * dd * (1 - yy) = dd * (1 - sg - yy) ^ 2 - dd * sg ^ 2 := by
  ring

/-- The barrier with fragment attraction can be written as gsym = (asym·(dd+ll) − dd·sg)² / (dd + ll − 2·dd·sg + dd·sg²), provided the denominator is nonzero. -/
theorem barrier_with_attraction_compact_form (dd ll sg gg asym lsym gsym : ℝ) (hdd : 0 < dd) (hll : 0 < ll) (hsg : 0 < sg)
    (hne : lsym ≠ 0) (hne1 : dd + ll - 2 * dd * sg + dd * sg ^ 2 ≠ 0)
    (easym : asym = (1 + gg / (dd + ll)) / 2) (elsym : lsym = dd * (1 - sg) ^ 2 + ll)
    (egsym : gsym = lsym / 4 * (1 + (gg - dd * sg ^ 2) / lsym) ^ 2) :
    gsym = (asym * (dd + ll) - dd * sg) ^ 2 / (dd + ll - 2 * dd * sg + dd * sg ^ 2) := by
  subst egsym elsym easym
  grind

/-- At fixed bond energy and reorganisation energy, the derivative of the barrier without attraction with respect to the reaction free energy gg equals asym. -/
theorem barrier_without_attraction_deriv_reaction_free_energy (dd ll gg asym : ℝ) (hdd : 0 < dd) (hll : 0 < ll)
    (easym : asym = (1 + gg / (dd + ll)) / 2) :
    deriv (fun gg ↦ (dd + ll) / 4 * (1 + gg / (dd + ll)) ^ 2) gg = asym := by
  subst easym
  have hder : HasDerivAt (fun gg ↦ (dd + ll) / 4 * (1 + gg / (dd + ll)) ^ 2) _ gg :=
    ((((hasDerivAt_id' _).div_const (dd + ll)).const_add 1).fun_pow 2).const_mul ((dd + ll) / 4)
  rw [hder.deriv]
  grind

/-- At fixed reorganisation energy and reaction free energy, the derivative of the barrier without attraction with respect to the bond energy dd equals asym·(1−asym). -/
theorem barrier_without_attraction_deriv_bond_energy (dd ll gg asym : ℝ) (hdd : 0 < dd) (hll : 0 < ll)
    (easym : asym = (1 + gg / (dd + ll)) / 2) :
    deriv (fun dd ↦ (dd + ll) / 4 * (1 + gg / (dd + ll)) ^ 2) dd = asym * (1 - asym) := by
  subst easym
  have hder : HasDerivAt (fun dd ↦ (dd + ll) / 4 * (1 + gg / (dd + ll)) ^ 2) _ dd :=
    (((hasDerivAt_id' _).add_const ll).div_const 4).fun_mul ((((hasDerivAt_const _ gg).fun_div ((hasDerivAt_id' _).add_const ll) (by positivity)).const_add 1).fun_pow 2)
  rw [hder.deriv]
  grind

end BarrierForConcertedElectronCaptureAnd
